import Mathlib

/-!
# Exhaustion of a packed solid-precursor bed

Carrier gas enters a packed bed free of vapour and takes up vapour from a subliming solid. Premises: plug flow without axial diffusion, dilute vapour, uniform temperature and pressure, negligible vapour accumulation in the voids, and sublimation area proportional to the remaining solid. The sublimation rate per area is kk·(csat − c1).

x is the distance from the inlet, t the time since the flow started, v the superficial gas velocity, kk the transfer coefficient, and aa the initial sublimation area per bed volume. c1 is the vapour concentration in moles per gas volume, csat its equilibrium value, n1 the moles of solid per bed volume, and n0 the initial value of n1.

In scaled form, z = kk·aa·x/v is the position, T = kk·aa·csat·t/n0 the time, sat = c1/csat the saturation, and f = n1/n0 the remaining solid fraction.
-/

open Real

namespace ExhaustionOfAPackedSolidPrecursor

/-- The saturation profile (exp z − 1)/(exp z + exp T − 1) satisfies the scaled vapour balance: its derivative with respect to z is f·(1 − sat). -/
theorem saturation_satisfies_scaled_vapour_balance (z T f sat : ℝ) (hz : 0 < z) (hT : 0 < T) (hne : exp z + exp T - 1 ≠ 0)
    (ef : f = exp z / (exp z + exp T - 1)) (esat : sat = (exp z - 1) / (exp z + exp T - 1)) :
    deriv (fun z ↦ (exp z - 1) / (exp z + exp T - 1)) z = f * (1 - sat) := by
  subst esat ef
  have hder : HasDerivAt (fun z ↦ (exp z - 1) / (exp z + exp T - 1)) _ z :=
    ((hasDerivAt_id' _).exp.sub_const 1).fun_div (((hasDerivAt_id' _).exp.add_const (exp T)).sub_const 1) hne
  rw [hder.deriv]
  field_simp

/-- The remaining solid fraction exp z/(exp z + exp T − 1) satisfies the scaled solid balance: its derivative with respect to T is −f·(1 − sat). -/
theorem solid_fraction_satisfies_scaled_solid_balance (z T f sat : ℝ) (hz : 0 < z) (hT : 0 < T) (hne : exp z + exp T - 1 ≠ 0)
    (ef : f = exp z / (exp z + exp T - 1)) (esat : sat = (exp z - 1) / (exp z + exp T - 1)) :
    deriv (fun T ↦ exp z / (exp z + exp T - 1)) T = (-f) * (1 - sat) := by
  subst esat ef
  have hder : HasDerivAt (fun T ↦ exp z / (exp z + exp T - 1)) _ T :=
    (hasDerivAt_const _ (exp z)).fun_div (((hasDerivAt_id' _).exp.const_add (exp z)).sub_const 1) hne
  rw [hder.deriv]
  field_simp
  ring

/-- At the inlet, z = 0, the saturation profile gives zero at every scaled time T > 0. -/
theorem saturation_zero_at_inlet (T : ℝ) (hT : 0 < T) (hne : exp 0 + exp T - 1 ≠ 0) :
    (exp 0 - 1) / (exp 0 + exp T - 1) = 0 := by
  norm_num

/-- At T = 0 the formula for the remaining solid fraction gives one at every scaled position z > 0. -/
theorem solid_fraction_one_at_start (z : ℝ) (hz : 0 < z) (hne : exp z + exp 0 - 1 ≠ 0) :
    exp z / (exp z + exp 0 - 1) = 1 := by
  norm_num

/-- In dimensional form, the vapour concentration profile satisfies the vapour balance: v times its derivative with respect to x equals the sublimation rate per bed volume, kk·aa·(n1/n0)·(csat − c1). -/
theorem concentration_satisfies_vapour_balance (x t v kk aa csat n0 c1 n1 : ℝ) (hx : 0 < x) (ht : 0 < t) (hv : 0 < v) (hkk : 0 < kk)
    (haa : 0 < aa) (hcsat : 0 < csat) (hn0 : 0 < n0)
    (hne : exp (kk * aa * x / v) + exp (kk * aa * csat * t / n0) - 1 ≠ 0)
    (ec1 : c1 = csat * ((exp (kk * aa * x / v) - 1) / (exp (kk * aa * x / v) + exp (kk * aa * csat * t / n0) - 1)))
    (en1 : n1 = n0 * (exp (kk * aa * x / v) / (exp (kk * aa * x / v) + exp (kk * aa * csat * t / n0) - 1))) :
    v * deriv (fun x ↦ csat * ((exp (kk * aa * x / v) - 1) / (exp (kk * aa * x / v) + exp (kk * aa * csat * t / n0) - 1))) x = kk * aa * (n1 / n0) * (csat - c1) := by
  subst en1 ec1
  have hder : HasDerivAt (fun x ↦ csat * ((exp (kk * aa * x / v) - 1) / (exp (kk * aa * x / v) + exp (kk * aa * csat * t / n0) - 1))) _ x :=
    (((((hasDerivAt_id' _).const_mul (kk * aa)).div_const v).exp.sub_const 1).fun_div (((((hasDerivAt_id' _).const_mul (kk * aa)).div_const v).exp.add_const (exp (kk * aa * csat * t / n0))).sub_const 1) hne).const_mul csat
  rw [hder.deriv]
  grind

/-- In dimensional form, the profile of remaining solid satisfies the solid balance: its derivative with respect to t is minus the sublimation rate per bed volume, −kk·aa·(n1/n0)·(csat − c1). -/
theorem solid_amount_satisfies_solid_balance (x t v kk aa csat n0 c1 n1 : ℝ) (hx : 0 < x) (ht : 0 < t) (hv : 0 < v) (hkk : 0 < kk)
    (haa : 0 < aa) (hcsat : 0 < csat) (hn0 : 0 < n0)
    (hne : exp (kk * aa * x / v) + exp (kk * aa * csat * t / n0) - 1 ≠ 0)
    (ec1 : c1 = csat * ((exp (kk * aa * x / v) - 1) / (exp (kk * aa * x / v) + exp (kk * aa * csat * t / n0) - 1)))
    (en1 : n1 = n0 * (exp (kk * aa * x / v) / (exp (kk * aa * x / v) + exp (kk * aa * csat * t / n0) - 1))) :
    deriv (fun t ↦ n0 * (exp (kk * aa * x / v) / (exp (kk * aa * x / v) + exp (kk * aa * csat * t / n0) - 1))) t = (-kk) * aa * (n1 / n0) * (csat - c1) := by
  subst en1 ec1
  have hder : HasDerivAt (fun t ↦ n0 * (exp (kk * aa * x / v) / (exp (kk * aa * x / v) + exp (kk * aa * csat * t / n0) - 1))) _ t :=
    ((hasDerivAt_const _ (exp (kk * aa * x / v))).fun_div (((((hasDerivAt_id' _).const_mul (kk * aa * csat)).div_const n0).exp.const_add (exp (kk * aa * x / v))).sub_const 1) hne).const_mul n0
  rw [hder.deriv]
  field_simp
  ring

/-- The scaled front position ln(1 + exp T), where the saturation is one half, has the derivative 1/(1 + exp(−T)) with respect to the scaled time T. -/
theorem scaled_speed_of_half_saturation_front (T : ℝ) (hT : 0 < T) :
    deriv (fun T ↦ log (1 + exp T)) T = 1 / (1 + exp (-T)) := by
  have hder : HasDerivAt (fun T ↦ log (1 + exp T)) _ T :=
    ((hasDerivAt_id' _).exp.const_add 1).log (by positivity)
  rw [hder.deriv]
  simp only [Real.exp_add, Real.exp_sub, Real.exp_neg]
  field_simp
  ring

end ExhaustionOfAPackedSolidPrecursor
